import Mathlib

/-!
# Blending two chambers' estimates of a thickness sensitivity in HfO₂ deposition

In atomic layer deposition of HfO₂, the sensitivity of film thickness to pulse time in a target chamber is estimated by a blend, with weight 1 − u for the target chamber's estimate and u for a source chamber's. Their errors are independent. The target error has mean 0 and variance a; the source error has mean d (the bias), variance b and mean square g = b + d².

From m past recipes with Gaussian errors, a and g are estimated as mean squares. The estimated best source weight is the sum of squared target errors over the sum of all squared errors. In it, p is one single error, and k and r are the sums of squares of the remaining target and source errors. The errors are counted from a reference sensitivity, whose own independent error has variance v.
-/

open Real

namespace BlendingTwoChambersEstimatesOfA

/-- If the target error is ±√a and the source error is d ± √b, with all four combinations equally likely, the mean squared error of the blend is (1 − u)²a + u²(b + d²). -/
theorem blend_mean_squared_error_two_point_errors (a b d u : ℝ) (ha : 0 < a) (hb : 0 < b) (hd : 0 < d) :
    (((1 - u) * √a + u * (d + √b)) ^ 2 + ((1 - u) * √a + u * (d - √b)) ^ 2 + ((-(1 - u)) * √a + u * (d + √b)) ^ 2 + ((-(1 - u)) * √a + u * (d - √b)) ^ 2) / 4 = (1 - u) ^ 2 * a + u ^ 2 * (b + d ^ 2) := by
  grind

/-- The mean squared error of the blend equals ag/(a + g) plus (a + g) times the squared distance of the source weight u from a/(a + g). -/
theorem blend_mean_squared_error_completed_square (a g u : ℝ) (ha : 0 < a) (hg : 0 < g) :
    (1 - u) ^ 2 * a + u ^ 2 * g = a * g / (a + g) + (a + g) * (u - a / (a + g)) ^ 2 := by
  field_simp
  ring

/-- If the independent estimates of a and g have variances 2a²/m and 2(g² − d⁴)/m, the first-order variance of the estimated best source weight is (ag/(a + g)²)² · 2(2 − d⁴/g²)/m. -/
theorem estimated_best_weight_variance_first_order (a d g m : ℝ) (ha : 0 < a) (hd : 0 < d) (hg : 0 < g) (hm : 0 < m) :
    (deriv (fun a ↦ a / (a + g)) a) ^ 2 * 2 * a ^ 2 / m + (deriv (fun g ↦ a / (a + g)) g) ^ 2 * 2 * (g ^ 2 - d ^ 4) / m = (a * g / (a + g) ^ 2) ^ 2 * 2 * (2 - d ^ 4 / g ^ 2) / m := by
  have hder1 : HasDerivAt (fun a ↦ a / (a + g)) _ a :=
    (hasDerivAt_id' _).fun_div ((hasDerivAt_id' _).add_const g) (by positivity)
  have hder2 : HasDerivAt (fun g ↦ a / (a + g)) _ g :=
    (hasDerivAt_const _ a).fun_div ((hasDerivAt_id' _).const_add a) (by positivity)
  rw [hder1.deriv, hder2.deriv]
  field_simp
  ring

/-- With the same variances of the estimates of a and g, the first-order variance of the estimated minimum mean squared error is (ag/(a + g))² · (2/m) · [(g/(a + g))² + (a/(a + g))²(1 − d⁴/g²)]. -/
theorem estimated_minimum_error_variance_first_order (a d g m : ℝ) (ha : 0 < a) (hd : 0 < d) (hg : 0 < g) (hm : 0 < m) :
    (deriv (fun a ↦ a * g / (a + g)) a) ^ 2 * 2 * a ^ 2 / m + (deriv (fun g ↦ a * g / (a + g)) g) ^ 2 * 2 * (g ^ 2 - d ^ 4) / m = (a * g / (a + g)) ^ 2 * 2 / m * ((g / (a + g)) ^ 2 + (a / (a + g)) ^ 2 * (1 - d ^ 4 / g ^ 2)) := by
  have hder1 : HasDerivAt (fun a ↦ a * g / (a + g)) _ a :=
    ((hasDerivAt_id' _).mul_const g).fun_div ((hasDerivAt_id' _).add_const g) (by positivity)
  have hder2 : HasDerivAt (fun g ↦ a * g / (a + g)) _ g :=
    ((hasDerivAt_id' _).const_mul a).fun_div ((hasDerivAt_id' _).const_add a) (by positivity)
  rw [hder1.deriv, hder2.deriv]
  field_simp
  ring

/-- The derivative of the estimated source weight with respect to a single target error p is 2p times one minus the estimated weight, divided by the sum of all squared errors. -/
theorem deriv_estimated_weight_target_error (k p r : ℝ) (hk : 0 < k) (hp : 0 < p) (hr : 0 < r) :
    deriv (fun p ↦ (p ^ 2 + k) / (p ^ 2 + k + r)) p = 2 * p * (1 - (p ^ 2 + k) / (p ^ 2 + k + r)) / (p ^ 2 + k + r) := by
  have hder : HasDerivAt (fun p ↦ (p ^ 2 + k) / (p ^ 2 + k + r)) _ p :=
    (((hasDerivAt_id' _).fun_pow 2).add_const k).fun_div ((((hasDerivAt_id' _).fun_pow 2).add_const k).add_const r) (by positivity)
  rw [hder.deriv]
  field_simp
  ring

/-- The derivative of the estimated source weight with respect to a single source error p is −2p times the estimated weight, divided by the sum of all squared errors. -/
theorem deriv_estimated_weight_source_error (k p r : ℝ) (hk : 0 < k) (hp : 0 < p) (hr : 0 < r) :
    deriv (fun p ↦ k / (k + p ^ 2 + r)) p = (-2) * p * (k / (k + p ^ 2 + r)) / (k + p ^ 2 + r) := by
  have hder : HasDerivAt (fun p ↦ k / (k + p ^ 2 + r)) _ p :=
    (hasDerivAt_const _ k).fun_div ((((hasDerivAt_id' _).fun_pow 2).const_add k).add_const r) (by positivity)
  rw [hder.deriv]
  field_simp
  ring

/-- When the reference error adds its variance v to both mean squares a and g, the source weight formed from them differs from 1/2 by (a − g)/(2(a + g + 2v)). -/
theorem weight_offset_from_half_with_reference_error (a g v : ℝ) (ha : 0 < a) (hg : 0 < g) (hv : 0 < v) :
    (a + v) / (a + g + 2 * v) - 1 / 2 = (a - g) / (2 * (a + g + 2 * v)) := by
  field_simp
  ring

/-- For the source weight a/(a + b), which leaves out the bias, the mean squared error of the blend minus that of the target estimate alone is a²(d² − a − b)/(a + b)². -/
theorem bias_ignoring_blend_error_minus_target_error (a b d : ℝ) (ha : 0 < a) (hb : 0 < b) (hd : 0 < d) :
    a * b / (a + b) + a ^ 2 * d ^ 2 / (a + b) ^ 2 - a = a ^ 2 * (d ^ 2 - a - b) / (a + b) ^ 2 := by
  field_simp
  ring

end BlendingTwoChambersEstimatesOfA
